import Mathlib

/-!
# Dopant diffusivity with an interstitial trap: steady-state and diffusivity identities

A dopant diffuses by pairing with interstitials and vacancies. Their thermal-equilibrium concentrations are cI and cV, and their actual concentrations are cI·sI and cV·sV, with saturation ratios sI and sV. For dilute pairs in local equilibrium and uniform defects, the diffusivity relative to its equilibrium value is r = p·sI + (1 − p)·sV, where p is the interstitial share of the equilibrium diffusivity. The defects recombine with rate coefficient kr, are generated in pairs at the rate kr·cI·cV, and are exchanged with a reservoir with time constants tI and tV. A trap, such as carbon in silicon, captures only interstitials, at the rate kap per interstitial. Define rho = kr·cI·tV, b = cV·tI/(cI·tV) and the trap strength λ = kap·tI. Fast recombination means sI·sV = 1. All variables are positive. The theorems are algebra and calculus steps in this model.
-/

open Real

namespace DopantDiffusivityWithAnInterstitialTrap

/-- The net rate of change of the vacancy concentration from generation, recombination and reservoir exchange, multiplied by tV/cV, equals rho·(1 − sI·sV) + 1 − sV, with rho = kr·cI·tV. -/
theorem vacancy_rate_dimensionless_form (sI sV cI cV kr tV : ℝ) (hsI : 0 < sI) (hsV : 0 < sV) (hcI : 0 < cI) (hcV : 0 < cV)
    (hkr : 0 < kr) (htV : 0 < tV) :
    (kr * (cI * cV - cI * sI * cV * sV) + (cV - cV * sV) / tV) * tV / cV = kr * cI * tV * (1 - sI * sV) + 1 - sV := by
  field_simp
  ring

/-- The net rate of change of the interstitial concentration, including capture by the trap, multiplied by tI/cI, equals b·rho·(1 − sI·sV) + 1 − sI − λ·sI, with b, rho and λ written out. -/
theorem interstitial_rate_dimensionless_form (sI sV cI cV kr tI tV kap : ℝ) (hsI : 0 < sI) (hsV : 0 < sV) (hcI : 0 < cI)
    (hcV : 0 < cV) (hkr : 0 < kr) (htI : 0 < tI) (htV : 0 < tV) (hkap : 0 < kap) :
    (kr * (cI * cV - cI * sI * cV * sV) + (cI - cI * sI) / tI - kap * cI * sI) * tI / cI = cV * tI / (cI * tV) * (kr * cI * tV) * (1 - sI * sV) + 1 - sI - kap * tI * sI := by
  field_simp
  ring

/-- The vacancy saturation ratio sV = (1 + rho)/(1 + rho·sI) satisfies the steady-state vacancy balance rho·(1 − sI·sV) + 1 = sV. -/
theorem vacancy_saturation_solves_steady_state_balance (sI rho : ℝ) (hsI : 0 < sI) (hrho : 0 < rho) :
    rho * (1 - sI * ((1 + rho) / (1 + rho * sI))) + 1 = (1 + rho) / (1 + rho * sI) := by
  field_simp
  ring

/-- With the steady-state value sV = (1 + rho)/(1 + rho·sI), the departure 1 − sI·sV from recombination equilibrium equals (1 − sI)/(1 + rho·sI). -/
theorem steady_state_saturation_product_deficit (sI rho : ℝ) (hsI : 0 < sI) (hrho : 0 < rho) :
    1 - sI * (1 + rho) / (1 + rho * sI) = (1 - sI) / (1 + rho * sI) := by
  field_simp
  ring

/-- The trap strength given by the steady-state interstitial balance, (b·rho·(1 − sI·sV) + 1 − sI)/sI, equals ((1 − sI)/sI)·(1 + b·rho/(1 + rho·sI)) when the steady-state sV is inserted. -/
theorem steady_state_trap_strength_factorization (sI rho b : ℝ) (hsI : 0 < sI) (hrho : 0 < rho) (hb : 0 < b) :
    (b * rho * (1 - sI * ((1 + rho) / (1 + rho * sI))) + 1 - sI) / sI = (1 - sI) / sI * (1 + b * rho / (1 + rho * sI)) := by
  field_simp
  ring

/-- Four times the product of the interstitial share p and the vacancy share 1 − p of the equilibrium diffusivity equals 1 − (2p − 1)². -/
theorem four_times_product_of_equilibrium_shares (p : ℝ) (hp : 0 < p) :
    4 * p * (1 - p) = 1 - (2 * p - 1) ^ 2 := by
  ring

/-- With sV = 1/sI, the share of the diffusivity carried by vacancies equals 1/(1 + sI²·p/(1 − p)), provided the denominators are nonzero. -/
theorem vacancy_share_at_fast_recombination (p sI : ℝ) (hp : 0 < p) (hsI : 0 < sI) (hne : p * sI + (1 - p) / sI ≠ 0)
    (hne1 : 1 + sI ^ 2 * p / (1 - p) ≠ 0) (hne2 : 1 - p ≠ 0) :
    (1 - p) / sI / (p * sI + (1 - p) / sI) = 1 / (1 + sI ^ 2 * p / (1 - p)) := by
  field_simp
  ring

/-- With sV = 1/sI, the relative change r − 1 of the diffusivity factors as p·(sI − 1)·(sI − (1 − p)/p)/sI. -/
theorem diffusivity_ratio_minus_one_factorization (p sI : ℝ) (hp : 0 < p) (hsI : 0 < sI) :
    p * sI + (1 - p) / sI - 1 = p * (sI - 1) * (sI - (1 - p) / p) / sI := by
  field_simp
  ring

/-- With the steady-state value sV = (1 + rho)/(1 + rho·sI), the derivative of the diffusivity ratio r with respect to sI, at fixed p and rho, is p − (1 − p)·rho·(1 + rho)/(1 + rho·sI)². -/
theorem diffusivity_ratio_deriv_interstitial_saturation (p sI rho : ℝ) (hp : 0 < p) (hsI : 0 < sI) (hrho : 0 < rho) :
    deriv (fun sI ↦ p * sI + (1 - p) * (1 + rho) / (1 + rho * sI)) sI = p - (1 - p) * rho * (1 + rho) / (1 + rho * sI) ^ 2 := by
  have hder : HasDerivAt (fun sI ↦ p * sI + (1 - p) * (1 + rho) / (1 + rho * sI)) _ sI :=
    ((hasDerivAt_id' _).const_mul p).fun_add ((hasDerivAt_const _ ((1 - p) * (1 + rho))).fun_div (((hasDerivAt_id' _).const_mul rho).const_add 1) (by positivity))
  rw [hder.deriv]
  ring

/-- At fixed sI, the derivative of the steady-state vacancy saturation ratio (1 + rho)/(1 + rho·sI) with respect to the dimensionless recombination rate rho is (1 − sI)/(1 + rho·sI)². -/
theorem vacancy_saturation_deriv_recombination_rate (sI rho : ℝ) (hsI : 0 < sI) (hrho : 0 < rho) :
    deriv (fun rho ↦ (1 + rho) / (1 + rho * sI)) rho = (1 - sI) / (1 + rho * sI) ^ 2 := by
  have hder : HasDerivAt (fun rho ↦ (1 + rho) / (1 + rho * sI)) _ rho :=
    ((hasDerivAt_id' _).const_add 1).fun_div (((hasDerivAt_id' _).mul_const sI).const_add 1) (by positivity)
  rw [hder.deriv]
  ring

end DopantDiffusivityWithAnInterstitialTrap
